import Mathlib

/-!
# Heat current and Bose–Einstein occupation for a fully transmitting phonon branch

A lossless harmonic wire joins two reservoirs that emit phonons with the Bose–Einstein occupation n = 1/[exp(ħω/(kB·T)) − 1], where ω is the angular frequency, T the temperature, kB Boltzmann's constant and h = 2πħ Planck's constant. Consider a fully transmitting branch whose frequency rises strictly from zero without an upper bound. Each reservoir sends into it the power π²kB²T²/(6h), which is taken as given here. The net heat current is the difference of the two powers, and the quantum of thermal conductance is G₀ = π²kB²T/(3h). The conductance of branches with a lower or upper end involves ∂n/∂T.

In the first theorem, tL and tR are the temperatures of the left and right reservoirs, and the common factor kB²/h is omitted. In the second, t is the temperature and y = ħω/kB, so y/t = ħω/(kB·T); the derivative is taken with respect to t at fixed y.
-/

open Real

namespace HeatCurrentAndBoseEinsteinOccupation

/-- With the factor kB²/h omitted, the net heat current π²(tL² − tR²)/6 equals the conductance quantum at the mean temperature, (π²/3)·(tL + tR)/2, times the temperature difference tL − tR. -/
theorem heat_current_eq_quantum_at_mean_temperature_mul_difference (tL tR : ℝ) (htL : 0 < tL) (htR : 0 < tR) :
    π ^ 2 * (tL ^ 2 - tR ^ 2) / 6 = π ^ 2 / 3 * ((tL + tR) / 2) * (tL - tR) := by
  ring

/-- At positive frequency and temperature, the derivative of the Bose–Einstein occupation 1/(exp(y/t) − 1) with respect to the temperature t is (x/t)·eˣ/(eˣ − 1)², where x = y/t. -/
theorem bose_einstein_occupation_temperature_derivative (y t : ℝ) (hy : 0 < y) (ht : 0 < t) (hne : exp (y / t) - 1 ≠ 0)
    (hne1 : (exp (y / t) - 1) ^ 2 ≠ 0) :
    deriv (fun t ↦ 1 / (exp (y / t) - 1)) t = y / t / t * exp (y / t) / (exp (y / t) - 1) ^ 2 := by
  have hder : HasDerivAt (fun t ↦ 1 / (exp (y / t) - 1)) _ t :=
    (hasDerivAt_const _ 1).fun_div (((hasDerivAt_const _ y).fun_div (hasDerivAt_id' _) (by positivity)).exp.sub_const 1) hne
  rw [hder.deriv]
  ring

end HeatCurrentAndBoseEinsteinOccupation
